import Mathlib

/-!
# Quasiparticle weight and spectral function of the half-filled Hubbard model

The half-filled, paramagnetic Hubbard model with a Gaussian density of states is treated at zero temperature in the Gutzwiller approximation and in two-site dynamical mean-field theory. The energy and self-energy formulas of these schemes are premises.

Uu is the on-site repulsion, sg the standard deviation of the bare density of states, and a the magnitude of the uncorrelated band energy per site, both spins included. The variable d is the double occupancy per site. The ratio of the repulsion to its threshold value is u in the Gutzwiller scheme (threshold 8a) and x in either scheme (two-site threshold 6sg). The quasiparticle weight is z, the squared bath coupling is z·sg², and om is the energy from the Fermi level (ħ = 1). The self-energy is measured from Uu/2.
-/

open Real

namespace QuasiparticleWeightAndSpectralFunctionOf

/-- The derivative of the Gutzwiller band energy −8ad(1 − 2d) with respect to the double occupancy d, taken at d = (1 − u)/4, is −8au. -/
theorem gutzwiller_band_energy_slope (a u : ℝ) (ha : 0 < a) (hu : 0 < u) :
    deriv (fun d ↦ (-8) * a * d * (1 - 2 * d)) ((1 - u) / 4) = (-8) * a * u := by
  have hder : HasDerivAt (fun d ↦ (-8) * a * d * (1 - 2 * d)) _ ((1 - u) / 4) :=
    ((hasDerivAt_id' _).const_mul ((-8) * a)).fun_mul (((hasDerivAt_id' _).const_mul 2).const_sub 1)
  rw [hder.deriv]
  ring

/-- At double occupancy d = (1 − u)/4, the Gutzwiller band reduction factor 8d(1 − 2d) equals 1 − u². -/
theorem gutzwiller_band_reduction_factor (u : ℝ) (hu : 0 < u) :
    8 * ((1 - u) / 4) * (1 - 2 * (1 - u) / 4) = 1 - u ^ 2 := by
  ring

/-- The quasiparticle weight z = 1 − Uu²/(36sg²) satisfies the two-site self-consistency condition 1/(1 + Uu²/(36z·sg²)) = z, provided the denominators are nonzero. -/
theorem two_site_weight_is_self_consistent (Uu sg : ℝ) (hUu : 0 < Uu) (hsg : 0 < sg)
    (hne : 1 + Uu ^ 2 / (36 * (1 - Uu ^ 2 / (36 * sg ^ 2)) * sg ^ 2) ≠ 0)
    (hne1 : 36 * (1 - Uu ^ 2 / (36 * sg ^ 2)) * sg ^ 2 ≠ 0) :
    1 / (1 + Uu ^ 2 / (36 * (1 - Uu ^ 2 / (36 * sg ^ 2)) * sg ^ 2)) = 1 - Uu ^ 2 / (36 * sg ^ 2) := by
  grind

/-- The weak-coupling mass enhancement 1 + x², divided by the full expression 1/(1 − x²), is 1 − x⁴. -/
theorem weak_coupling_mass_ratio (x : ℝ) (hx : 0 < x) :
    (1 + x ^ 2) * (1 - x ^ 2) = 1 - x ^ 4 := by
  ring

/-- The threshold form 1/(2(1 − x)) of the mass enhancement, divided by the full expression 1/(1 − x²), is 1 − (1 − x)/2 for x ≠ 1. -/
theorem threshold_mass_ratio (x : ℝ) (hx : 0 < x) (hne : 2 * (1 - x) ≠ 0) :
    (1 - x ^ 2) / (2 * (1 - x)) = 1 - (1 - x) / 2 := by
  grind

/-- Subtracting the two-site self-energy 9sg²(1 − z)om/(om² − 9z·sg²) from the energy om gives om(om² − 9sg²)/(om² − 9z·sg²), away from the pole of the self-energy. -/
theorem two_site_spectral_argument (om z sg : ℝ) (hom : 0 < om) (hz : 0 < z) (hsg : 0 < sg)
    (hne : om ^ 2 - 9 * z * sg ^ 2 ≠ 0) :
    om - 9 * sg ^ 2 * (1 - z) * om / (om ^ 2 - 9 * z * sg ^ 2) = om * (om ^ 2 - 9 * sg ^ 2) / (om ^ 2 - 9 * z * sg ^ 2) := by
  grind

/-- The argument om − Uu²/(4om) of the bare density of states, which applies above the two-site threshold, has derivative 2 with respect to om at the upper Hubbard band energy om = Uu/2. -/
theorem spectral_argument_slope_at_upper_hubbard_band (Uu : ℝ) (hUu : 0 < Uu) :
    deriv (fun om ↦ om - Uu ^ 2 / (4 * om)) (Uu / 2) = 2 := by
  have hder : HasDerivAt (fun om ↦ om - Uu ^ 2 / (4 * om)) _ (Uu / 2) :=
    (hasDerivAt_id' _).fun_sub ((hasDerivAt_const _ (Uu ^ 2)).fun_div ((hasDerivAt_id' _).const_mul 4) (by positivity))
  rw [hder.deriv]
  field_simp
  ring

end QuasiparticleWeightAndSpectralFunctionOf
